import Mathlib

/-!
# Added noise and fidelity in continuous-variable teleportation

A coherent state is teleported at unit gain (Braunstein–Kimble protocol) with ideal detectors and displacements. The resource is a two-mode squeezed vacuum with squeezing parameter rs; vacuum quadratures have variance 1/2. Each resource mode has variance cosh(2·rs)/2 per quadrature, and the correlations between the modes are +sinh(2·rs)/2 in x and −sinh(2·rs)/2 in p. Before the measurement, both modes are attenuated with the same intensity transmission et, which admits independent vacuum noise; the input suffers no loss. Teleportation then adds Gaussian noise of variance n̄ to each quadrature, and the fidelity is F = 1/(1 + n̄). For coherent amplitudes α drawn from the density (lm/π)·exp(−lm·|α|²), lm is the inverse of the mean photon number, and classical measure-and-prepare strategies have average fidelity at most (1 + lm)/(2 + lm). These physical results are taken as given; the theorems prove algebraic steps.
-/

open Real

namespace AddedNoiseAndFidelityInContinuous

/-- For positive squeezing rs and equal positive transmissions et, the added noise et·cosh(2·rs) − et·sinh(2·rs) + 1 − et equals et·exp(−2·rs) + 1 − et. -/
theorem added_noise_at_equal_transmissions (rs et : ℝ) (hrs : 0 < rs) (het : 0 < et) :
    et * cosh (2 * rs) - et * sinh (2 * rs) + 1 - et = et * exp ((-2) * rs) + 1 - et := by
  simp only [Real.sinh_eq, Real.cosh_eq, Real.tanh_eq_sinh_div_cosh]
  field_simp
  ring

/-- For lm > 0, the fidelity 1/(1 + n̄) at added noise n̄ = 1/(1 + lm) equals (1 + lm)/(2 + lm), the value of the classical bound. -/
theorem fidelity_at_threshold_noise_eq_classical_bound (lm : ℝ) (hlm : 0 < lm) :
    1 / (1 + 1 / (1 + lm)) = (1 + lm) / (2 + lm) := by
  field_simp
  ring

end AddedNoiseAndFidelityInContinuous
